import Mathlib

/-!
# Ambipolar diffusion across a magnetic field with electron–ion friction

A steady, axisymmetric plasma with equal electron and singly charged ion densities diffuses across an axial magnetic field. Temperatures are uniform, neutrals are at rest, inertia is negligible, and both species share one radial velocity.

The symbols ue, ui are the field-free electron and ion mobilities μₑ, μᵢ (both positive); de, di are the field-free diffusion coefficients Dₑ, Dᵢ; bb is the field strength B; bs is β = μₑμᵢB². The friction parameter ss is s = α_c(1/αₑ + 1/αᵢ), where α_c is the electron–ion friction coefficient and αₑ, αᵢ are the electron and ion friction coefficients against the gas.

The field-free ambipolar coefficient is Dₐ = (μᵢDₑ + μₑDᵢ)/(μᵢ + μₑ). Two results of the force balance are taken as given: without electron–ion friction, the field divides each species' mobility μ and diffusion coefficient by 1 + μ²B²; with it, the cross-field ambipolar coefficient is Dₐ⊥ = Dₐ/(1 + β/(1 + s)).
-/

open Real

namespace AmbipolarDiffusionAcrossAMagneticField

/-- The ambipolar combination (μᵢ⊥Dₑ⊥ + μₑ⊥Dᵢ⊥)/(μᵢ⊥ + μₑ⊥) of the separate cross-field coefficients μ⊥ = μ/(1 + μ²B²) and D⊥ = D/(1 + μ²B²) equals Dₐ/(1 + μₑμᵢB²). -/
theorem ambipolar_coefficient_without_electron_ion_friction (ue ui bb de di : ℝ) (hue : 0 < ue) (hui : 0 < ui) (hbb : 0 < bb) (hde : 0 < de)
    (hdi : 0 < di) :
    (ui / (1 + ui ^ 2 * bb ^ 2) * de / (1 + ue ^ 2 * bb ^ 2) + ue / (1 + ue ^ 2 * bb ^ 2) * di / (1 + ui ^ 2 * bb ^ 2)) / (ui / (1 + ui ^ 2 * bb ^ 2) + ue / (1 + ue ^ 2 * bb ^ 2)) = (ui * de + ue * di) / (ui + ue) / (1 + ue * ui * bb ^ 2) := by
  field_simp
  ring

/-- For positive β and s, the relative increase of Dₐ⊥ = Dₐ/(1 + β/(1 + s)) over its value Dₐ/(1 + β) without electron–ion friction is sβ/(1 + β + s). -/
theorem relative_increase_of_diffusion_from_friction (bs ss : ℝ) (hbs : 0 < bs) (hss : 0 < ss) :
    (1 + bs) / (1 + bs / (1 + ss)) - 1 = ss * bs / (1 + bs + ss) := by
  field_simp
  ring

/-- For fixed positive β, the derivative with respect to s of the logarithm of Dₐ⊥/Dₐ = 1/(1 + β/(1 + s)) equals β/(1 + β) at s = 0. -/
theorem log_derivative_of_diffusion_at_zero_friction (bs : ℝ) (hbs : 0 < bs) (hne : 1 + bs / (1 + 0) ≠ 0) :
    deriv (fun ss ↦ log (1 / (1 + bs / (1 + ss)))) 0 = bs / (1 + bs) := by
  have hder : HasDerivAt (fun ss ↦ log (1 / (1 + bs / (1 + ss)))) _ 0 :=
    ((hasDerivAt_const _ 1).fun_div (((hasDerivAt_const _ bs).fun_div ((hasDerivAt_id' _).const_add 1) (by positivity)).const_add 1) (by positivity)).log (by positivity)
  rw [hder.deriv]
  field_simp
  ring

end AmbipolarDiffusionAcrossAMagneticField
